import Mathlib

/-!
# Body effect in writing a high level through an n-channel access transistor

An n-channel transistor with gate voltage V_G charges a storage capacitor from a bitline at V_DD. With the source at voltage v, its threshold is V_T + k(√(q + v) − √q), where k is the body coefficient and q = 2φ_F + V_BB is the surface band bending plus the reverse body bias. With d = V_G − V_T, the transistor cuts off at the source voltage V_SN = uq² − q, where uq is the positive root of uq² + k·uq = d + k√q + q. The storage voltage V tends to V∞ = min(V_SN, V_DD). The model current is proportional to the gate overdrive at V minus that at V_DD, each cut at zero. For V < V∞ this difference is b² + kb − y² − ky, with b = √(q + V∞) and y = √(q + V).
-/

open Real

namespace BodyEffectInWritingAHigh

/-- The overdrive difference b² + kb − y² − ky, which drives the charging current, factors as (b − y)(y + b + k). -/
theorem overdrive_difference_factorization (k b y : ℝ) (hk : 0 < k) (hb : 0 < b) (hy : 0 < y) :
    b ^ 2 + k * b - y ^ 2 - k * y = (b - y) * (y + b + k) := by
  ring

/-- For positive k, d and q, the derivative of the cutoff voltage V_SN = uq² − q with respect to d = V_G − V_T, at fixed k and q, is 2·uq/(2·uq + k), where uq = −k/2 + √(k²/4 + d + k√q + q). -/
theorem cutoff_voltage_derivative_wrt_gate_voltage (k d q uq : ℝ) (hk : 0 < k) (hd : 0 < d) (hq : 0 < q) (hne : 2 * uq + k ≠ 0)
    (euq : uq = (-k) / 2 + √(k ^ 2 / 4 + d + k * √q + q)) :
    deriv (fun d ↦ ((-k) / 2 + √(k ^ 2 / 4 + d + k * √q + q)) ^ 2 - q) d = 2 * uq / (2 * uq + k) := by
  subst euq
  have hder : HasDerivAt (fun d ↦ ((-k) / 2 + √(k ^ 2 / 4 + d + k * √q + q)) ^ 2 - q) _ d :=
    (((((((hasDerivAt_id' _).const_add (k ^ 2 / 4)).add_const (k * √q)).add_const q).sqrt (by positivity)).const_add ((-k) / 2)).fun_pow 2).sub_const q
  rw [hder.deriv]
  ring

end BodyEffectInWritingAHigh
